import Mathlib

/-!
# Line foci of an electron beam behind a thin quadrupole

An electron beam passes a thin electrostatic quadrupole that corrects astigmatism. Without the quadrupole, the rays would meet in a point at the image distance v, measured along the beam axis from the quadrupole's centre. Rays are straight behind the quadrupole, and only terms linear in the transverse positions and slopes are kept.

The transverse coordinates x and y are measured from the chief ray. The quadrupole leaves a ray's position unchanged and changes its slopes by −kp·x in the x direction and +kp·y in the y direction, so kp is its lens power, an inverse length. The symbol w is the kinetic energy of an electron divided by its rest energy mc², so the Lorentz factor is 1 + w.
-/

open Real

namespace LineFociOfAnElectronBeam

/-- The product of an electron's momentum and speed in units of mc², written as γ(1 − 1/γ²) with the Lorentz factor γ = 1 + w, equals 2w(1 + w/2)/(1 + w). -/
theorem momentum_times_speed_from_kinetic_energy (w : ℝ) (hw : 0 < w) :
    (1 + w) * (1 - 1 / (1 + w) ^ 2) = 2 * w * (1 + w / 2) / (1 + w) := by
  field_simp
  ring

/-- The line foci at v/(1 − kp·v) and v/(1 + kp·v) differ in position along the axis by 2·kp·v²/(1 − kp²·v²). -/
theorem line_focus_separation (v kp : ℝ) (hv : 0 < v) (hkp : 0 < kp) (hne : 1 - kp * v ≠ 0)
    (hne1 : 1 - kp ^ 2 * v ^ 2 ≠ 0) :
    v / (1 - kp * v) - v / (1 + kp * v) = 2 * kp * v ^ 2 / (1 - kp ^ 2 * v ^ 2) := by
  grind

/-- In coordinates turned by π/4 about the beam axis, the difference of the squared coordinates, which gives the shape of a quadrupole potential, equals 2xy in the original coordinates. -/
theorem quadrupole_form_rotated_by_quarter_pi (x y : ℝ) :
    ((x + y) / √2) ^ 2 - ((y - x) / √2) ^ 2 = 2 * x * y := by
  field_simp
  rw [Real.sq_sqrt (by positivity)]
  ring

end LineFociOfAnElectronBeam
